import Mathlib

/-!
# Film LAPW: the linearised tail in a flat vacuum

In the film LAPW method, the vacuum basis consists of a normalised decaying solution at the energy parameter E_v and its energy derivative. Units are Hartree atomic units. The vacuum potential is a constant V∞, the lateral wave number is K, and x is the distance outward from the film boundary. The decay constant at E_v is k = √(2(V∞−E_v)+K²), so ∂/∂E_v = −(1/k)∂/∂k. The vacuum function is uf = √(2k)·exp(−kx), and udf is its energy derivative. A state of energy E = E_v+δ has the exact tail exp(−px), with δ = (k²−p²)/2. The mismatch is ts = 1−p/k, and fl = (1+k·ts·x)·exp(−kx) is the basis tail with the same boundary value and slope. In tail_ratio_derivative alone, x stands for (k−p) times the distance.
-/

open Real

namespace FilmLapwTheLinearisedTailIn

/-- For k > 0 and x > 0, the energy derivative udf = −(1/k)·∂uf/∂k of the vacuum function uf = √(2k)·exp(−kx) equals (x − 1/(2k))·uf/k. -/
theorem energy_derivative_of_flat_vacuum_function (x k udf uf : ℝ) (hx : 0 < x) (hk : 0 < k)
    (eudf : udf = (-deriv (fun k ↦ √(2 * k) * exp ((-k) * x)) k) / k)
    (euf : uf = √(2 * k) * exp ((-k) * x)) :
    udf = (x - 1 / (2 * k)) * uf / k := by
  subst euf eudf
  have hder : HasDerivAt (fun k ↦ √(2 * k) * exp ((-k) * x)) _ k :=
    (((hasDerivAt_id' _).const_mul 2).sqrt (by positivity)).fun_mul ((hasDerivAt_id' _).fun_neg.mul_const x).exp
  rw [hder.deriv]
  field_simp
  rw [Real.sq_sqrt (by positivity)]
  ring

/-- For positive decay constants k and p, the mismatch ts = 1 − p/k equals 2δ/(k(k + p)), where δ = (k² − p²)/2 is the energy offset. -/
theorem mismatch_in_terms_of_energy_offset (k p ts : ℝ) (hk : 0 < k) (hp : 0 < p) (ets : ts = 1 - p / k) :
    ts = 2 * ((k ^ 2 - p ^ 2) / 2) / (k * (k + p)) := by
  subst ets
  field_simp
  ring

/-- The ratio (1 + x)·exp(−x) of the basis tail to the exact tail has the derivative −x·exp(−x) with respect to the scaled distance x, for x > 0. -/
theorem tail_ratio_derivative (x : ℝ) (hx : 0 < x) :
    deriv (fun x ↦ (1 + x) * exp (-x)) x = (-x) * exp (-x) := by
  have hder : HasDerivAt (fun x ↦ (1 + x) * exp (-x)) _ x :=
    ((hasDerivAt_id' _).const_add 1).fun_mul (hasDerivAt_id' _).fun_neg.exp
  rw [hder.deriv]
  ring

/-- For positive k and p and at distance x > 0, the basis tail satisfies d(fl)/dx + p·fl = −k²·ts²·x·exp(−kx). -/
theorem basis_tail_slope_plus_decay_term (x k p ts fl : ℝ) (hx : 0 < x) (hk : 0 < k) (hp : 0 < p) (ets : ts = 1 - p / k)
    (efl : fl = (1 + k * ts * x) * exp ((-k) * x)) :
    deriv (fun x ↦ (1 + k * (1 - p / k) * x) * exp ((-k) * x)) x + p * fl = (-k ^ 2) * ts ^ 2 * x * exp ((-k) * x) := by
  subst efl ets
  have hder : HasDerivAt (fun x ↦ (1 + k * (1 - p / k) * x) * exp ((-k) * x)) _ x :=
    (((hasDerivAt_id' _).const_mul (k * (1 - p / k))).const_add 1).fun_mul ((hasDerivAt_id' _).const_mul (-k)).exp
  rw [hder.deriv]
  field_simp
  ring

/-- The expression (1 − ts)(1 + ts + ts²/2), which arises as the vacuum weight of the basis tail relative to that of the exact tail, equals 1 − ts²(1 + ts)/2. -/
theorem tail_weight_ratio_polynomial_identity (k p ts : ℝ) (hk : 0 < k) (hp : 0 < p) (ets : ts = 1 - p / k) :
    (1 - ts) * (1 + ts + ts ^ 2 / 2) = 1 - ts ^ 2 * (1 + ts) / 2 := by
  subst ets
  ring

end FilmLapwTheLinearisedTailIn
